import Mathlib

/-!
# Strained Ge domes on Si(001): layer energy, growth barrier and steepness

A dome of pure Ge sits on a flat, coherently strained Ge layer on Si(001). Elasticity is linear with the cubic stiffness of Ge throughout, and the surface energy per area is constant. The stiffness constants C₁₁ and C₁₂ are k1 and k2; es is the misfit strain along both in-plane axes, taken positive here. The layer's top surface is free of stress.

At fixed shape, a dome of volume V has the energy G = a V^(2/3) − b V relative to the flat layer, where a is the surface coefficient and b the elastic energy released per volume. G is greatest, with value G*, at V = V*, and x is (V/V*)^(1/3). The dome is a spherical cap, and cc is the cosine of its contact angle. When two domes are compared, a and b belong to the shallower one, a + da and b + db to the steeper one.
-/

open Real

namespace StrainedGeDomesOnSiLayer

/-- With the in-plane strain es along both axes and the normal strain −2·k2·es/k1, the elastic energy density of the layer equals (k1 + k2 − 2·k2²/k1)·es². -/
theorem elastic_energy_density_of_flat_layer (k1 k2 es : ℝ) (hk1 : 0 < k1) (hk2 : 0 < k2) (hes : 0 < es) :
    k1 * (2 * es ^ 2 + ((-2) * k2 * es / k1) ^ 2) / 2 + k2 * (es ^ 2 + 2 * es * ((-2) * k2 * es / k1)) = (k1 + k2 - 2 * k2 ^ 2 / k1) * es ^ 2 := by
  field_simp
  ring

/-- The gap between the barrier top and the dome's energy, in units of G*, is 1 − 3x² + 2x³. It factors as (1 − x)²(1 + 2x). -/
theorem energy_gap_below_barrier_top_factors (x : ℝ) (hx : 0 < x) :
    1 - 3 * x ^ 2 + 2 * x ^ 3 = (1 - x) ^ 2 * (1 + 2 * x) := by
  ring

/-- The derivative of the cap's shape factor (1 − cc)/(2 + cc) with respect to the cosine cc of the contact angle is −3/(2 + cc)². -/
theorem deriv_cap_shape_factor_wrt_cos_contact_angle (cc : ℝ) (hcc : 0 < cc) :
    deriv (fun cc ↦ (1 - cc) / (2 + cc)) cc = (-3) / (2 + cc) ^ 2 := by
  have hder : HasDerivAt (fun cc ↦ (1 - cc) / (2 + cc)) _ cc :=
    ((hasDerivAt_id' _).const_sub 1).fun_div ((hasDerivAt_id' _).const_add 2) (by positivity)
  rw [hder.deriv]
  ring

/-- The shallower and the steeper dome have the same energy when both have the volume (da/db)³. -/
theorem dome_energies_equal_at_crossing_volume (a b da db : ℝ) (ha : 0 < a) (hb : 0 < b) (hda : 0 < da) (hdb : 0 < db) :
    a * (da / db) ^ 2 - b * (da / db) ^ 3 = (a + da) * (da / db) ^ 2 - (b + db) * (da / db) ^ 3 := by
  field_simp
  ring

end StrainedGeDomesOnSiLayer
